import Mathlib

/-!
# Phase shift of a capacitively coupled electronegative discharge

A capacitively coupled discharge is modelled as a uniform bulk in series with its sheaths. The bulk carries electron and displacement current, ion current is left out, and the sheaths act as a linear capacitance per area C = ε₀/s, where s is the summed width of both sheaths. At angular frequency ω the total current leads the voltage by 90° − ψ, with tan ψ = th/den.

Here th = ωCR, where R is the collisional resistance of the bulk times its area; dl = ω/ν, where ν is the momentum-transfer collision frequency of the electrons; and r = s/d, where d is the bulk length. The symbol den is the denominator of tan ψ with electron inertia included. The symbol y = r·th is the ratio of displacement to electron current amplitude in the bulk when electron inertia is dropped.
-/

open Real

namespace PhaseShiftOfACapacitivelyCoupled

/-- The denominator of tan ψ, with electron inertia included, equals the product (1 − r·dl·th)(1 − (1 + r)·dl·th) plus the term r(1 + r)·th². -/
theorem phase_denominator_eq_product_add_square (th dl r den : ℝ) (hth : 0 < th) (hdl : 0 < dl) (hr : 0 < r)
    (eden : den = 1 - (1 + 2 * r) * dl * th + r * (1 + r) * (1 + dl ^ 2) * th ^ 2) :
    den = (1 - r * dl * th) * (1 - (1 + r) * dl * th) + r * (1 + r) * th ^ 2 := by
  subst eden
  ring

/-- With electron inertia dropped and th written as y/r, the expression th/(1 + r(1 + r)·th²) for tan ψ equals y/(r(1 + y²) + y²). -/
theorem tan_phase_without_inertia_in_terms_of_current_ratio (r y : ℝ) (hr : 0 < r) (hy : 0 < y) :
    y / r / (1 + r * (1 + r) * (y / r) ^ 2) = y / (r * (1 + y ^ 2) + y ^ 2) := by
  field_simp
  ring

end PhaseShiftOfACapacitivelyCoupled
